import Mathlib

/-!
# Densities on a ring: orbital phase and one-particle energy identity for example functions

Fermions move on a ring in atomic units. Here the circumference is 2π, x is the position, and both theorems take explicit example functions at x > 0.

A Slater determinant with a positive N-particle density n is built from the orbitals √(n/N)·exp(ikθ), with distinct integers k and the phase θ(x) = (2π/N)∫₀ˣ n dt. In the first theorem N = 3, nt is the density n(x) = 3(1 + ½cos x)/(2π), and θ(x) = x + ½sin x.

For one particle with density u², consider the potential v acting as ⟨v,g⟩ = −½∫u′(g/u)′dx, where primes denote d/dx. A real wave function ψ = uf then has the energy integrand ½(ψ′)² − ½u′(uf²)′. In the second theorem uu is u(x) = 2 + cos x, and f(x) = 1 + ⅓sin 2x; neither u nor ψ is normalised.
-/

open Real

namespace DensitiesOnARingOrbitalPhase

/-- For the three-particle density nt = 3(1 + ½cos x)/(2π), the phase θ(x) = x + ½sin x has the derivative 2π·nt/3. -/
theorem phase_derivative_proportional_to_example_density (x nt : ℝ) (hx : 0 < x) (ent : nt = 3 * (1 + cos x / 2) / (2 * π)) :
    deriv (fun x ↦ x + sin x / 2) x = 2 * π * nt / 3 := by
  subst ent
  have hder : HasDerivAt (fun x ↦ x + sin x / 2) _ x :=
    (hasDerivAt_id' _).fun_add ((hasDerivAt_id' _).sin.div_const 2)
  rw [hder.deriv]
  field_simp

/-- For u = 2 + cos x and f = 1 + ⅓sin 2x, the energy integrand ½((uf)′)² − ½u′(uf²)′ of the wave function uf equals ½u²(f′)². -/
theorem energy_integrand_is_square_for_example_wave_function (x uu : ℝ) (hx : 0 < x) (euu : uu = 2 + cos x) :
    (deriv (fun x ↦ (2 + cos x) * (1 + sin (2 * x) / 3)) x) ^ 2 / 2 - deriv (fun x ↦ 2 + cos x) x * deriv (fun x ↦ (2 + cos x) * (1 + sin (2 * x) / 3) ^ 2) x / 2 = uu ^ 2 * (deriv (fun x ↦ 1 + sin (2 * x) / 3) x) ^ 2 / 2 := by
  subst euu
  have hder1 : HasDerivAt (fun x ↦ (2 + cos x) * (1 + sin (2 * x) / 3)) _ x :=
    ((hasDerivAt_id' _).cos.const_add 2).fun_mul ((((hasDerivAt_id' _).const_mul 2).sin.div_const 3).const_add 1)
  have hder2 : HasDerivAt (fun x ↦ 2 + cos x) _ x :=
    (hasDerivAt_id' _).cos.const_add 2
  have hder3 : HasDerivAt (fun x ↦ (2 + cos x) * (1 + sin (2 * x) / 3) ^ 2) _ x :=
    ((hasDerivAt_id' _).cos.const_add 2).fun_mul (((((hasDerivAt_id' _).const_mul 2).sin.div_const 3).const_add 1).fun_pow 2)
  have hder4 : HasDerivAt (fun x ↦ 1 + sin (2 * x) / 3) _ x :=
    (((hasDerivAt_id' _).const_mul 2).sin.div_const 3).const_add 1
  rw [hder1.deriv, hder2.deriv, hder3.deriv, hder4.deriv]
  ring

end DensitiesOnARingOrbitalPhase
